import Mathlib

/-!
# Floating-gate coupling in a silicon-on-insulator cell

In an n-channel floating-gate cell, a fully depleted silicon body (thickness ts1, permittivity es1, uniform charge density −rho1) lies on a buried oxide (tb1, eb1) above a substrate at potential vb. The front and back surfaces of the body are at pf and pbs; fixed back-surface charge and work-function offsets are neglected.

Capacitances of the floating gate are xPP to the control gate, xp to the electrodes at fixed potential and xo to the front surface through the tunnel oxide; xd is that of body and buried oxide in series. The coupling, the derivative of floating-gate potential with respect to control-gate voltage at fixed floating-gate charge, is alS in the subthreshold limit and alI in strong inversion; bs is the relative excess of alS over alI.

Subthreshold swings are sD1 for a matched transistor with contacted gate and sC1 for the cell; s01 is (k_B T/q) ln 10, and r1 is xo/xPP.
-/

open Real

namespace FloatingGateCouplingInASilicon

/-- For the parabolic potential in the depleted body and the given back surface potential pbs, the displacement field in the body at the back surface equals that in the buried oxide. -/
theorem displacement_continuous_at_back_surface (tb1 ts1 es1 eb1 rho1 pf vb pbs : ℝ) (htb1 : 0 < tb1) (hts1 : 0 < ts1) (hes1 : 0 < es1)
    (heb1 : 0 < eb1) (hrho1 : 0 < rho1) (hpf : 0 < pf) (hvb : 0 < vb)
    (epbs : pbs = (es1 * pf / ts1 - rho1 * ts1 / 2 + eb1 * vb / tb1) / (es1 / ts1 + eb1 / tb1)) :
    (-es1) * deriv (fun x ↦ pf + ((es1 * pf / ts1 - rho1 * ts1 / 2 + eb1 * vb / tb1) / (es1 / ts1 + eb1 / tb1) - pf) * x / ts1 + rho1 / (2 * es1) * x * (x - ts1)) ts1 = eb1 * (pbs - vb) / tb1 := by
  subst epbs
  have hder : HasDerivAt (fun x ↦ pf + ((es1 * pf / ts1 - rho1 * ts1 / 2 + eb1 * vb / tb1) / (es1 / ts1 + eb1 / tb1) - pf) * x / ts1 + rho1 / (2 * es1) * x * (x - ts1)) _ ts1 :=
    ((((hasDerivAt_id' _).const_mul ((es1 * pf / ts1 - rho1 * ts1 / 2 + eb1 * vb / tb1) / (es1 / ts1 + eb1 / tb1) - pf)).div_const ts1).const_add pf).fun_add (((hasDerivAt_id' _).const_mul (rho1 / (2 * es1))).fun_mul ((hasDerivAt_id' _).sub_const ts1))
  rw [hder.deriv]
  field_simp
  ring

/-- The relative excess of the subthreshold coupling over the strong-inversion coupling, alS/alI − 1, equals xo²/((xPP + xp)(xo + xd) + xo·xd). -/
theorem relative_excess_of_subthreshold_coupling (xPP xp xo xd alI alS bs : ℝ) (hxPP : 0 < xPP) (hxp : 0 < xp) (hxo : 0 < xo)
    (hxd : 0 < xd) (ealI : alI = xPP / (xPP + xp + xo))
    (ealS : alS = xPP / (xPP + xp + xo * xd / (xo + xd)))
    (ebs : bs = xo ^ 2 / ((xPP + xp) * (xo + xd) + xo * xd)) :
    alS / alI - 1 = bs := by
  subst ebs ealS ealI
  field_simp
  ring

/-- The derivative of the relative excess with respect to the series capacitance xd of body and buried oxide is −xo²(xPP + xp + xo)/((xPP + xp)(xo + xd) + xo·xd)². -/
theorem deriv_relative_excess_wrt_series_capacitance (xPP xp xo xd : ℝ) (hxPP : 0 < xPP) (hxp : 0 < xp) (hxo : 0 < xo) (hxd : 0 < xd) :
    deriv (fun xd ↦ xo ^ 2 / ((xPP + xp) * (xo + xd) + xo * xd)) xd = (-xo ^ 2) * (xPP + xp + xo) / ((xPP + xp) * (xo + xd) + xo * xd) ^ 2 := by
  have hder : HasDerivAt (fun xd ↦ xo ^ 2 / ((xPP + xp) * (xo + xd) + xo * xd)) _ xd :=
    (hasDerivAt_const _ (xo ^ 2)).fun_div ((((hasDerivAt_id' _).const_add xo).const_mul (xPP + xp)).fun_add ((hasDerivAt_id' _).const_mul xo)) (by positivity)
  rw [hder.deriv]
  ring

/-- The reciprocal of the strong-inversion coupling minus the reciprocal of the subthreshold coupling equals (xo/xPP)/(1 + xd/xo). -/
theorem difference_of_reciprocal_couplings (xPP xp xo xd alI alS : ℝ) (hxPP : 0 < xPP) (hxp : 0 < xp) (hxo : 0 < xo) (hxd : 0 < xd)
    (ealI : alI = xPP / (xPP + xp + xo))
    (ealS : alS = xPP / (xPP + xp + xo * xd / (xo + xd))) :
    1 / alI - 1 / alS = xo / xPP / (1 + xd / xo) := by
  subst ealS ealI
  field_simp
  ring

/-- At fixed swings, the derivative of the logarithm of the corrected coupling sD1/(sC1 + r1·s01) with respect to the capacitance ratio r1, multiplied by r1, is −r1·s01/(sC1 + r1·s01). -/
theorem log_sensitivity_of_corrected_coupling_to_capacitance_ratio (r1 sD1 sC1 s01 : ℝ) (hr1 : 0 < r1) (hsD1 : 0 < sD1) (hsC1 : 0 < sC1) (hs01 : 0 < s01) :
    deriv (fun r1 ↦ log (sD1 / (sC1 + r1 * s01))) r1 * r1 = (-r1) * s01 / (sC1 + r1 * s01) := by
  have hder : HasDerivAt (fun r1 ↦ log (sD1 / (sC1 + r1 * s01))) _ r1 :=
    ((hasDerivAt_const _ sD1).fun_div (((hasDerivAt_id' _).mul_const s01).const_add sC1) (by positivity)).log (by positivity)
  rw [hder.deriv]
  field_simp
  ring

end FloatingGateCouplingInASilicon
